import Mathlib

/-!
# Effective permittivity of layered dielectrics across and along the layers

A rectangular block is filled by flat, linear, isotropic dielectric layers without free charge in them or at their interfaces. Two opposite faces are electrodes, and no electric flux crosses the other faces. Layer i has thickness ti and relative permittivity ki (t1, t2, t3 and k1, k2, k3), all positive. The effective relative permittivity is that of a homogeneous filling with the same capacitance between the same electrodes. With the applied field perpendicular to the layers, it is the total thickness divided by the sum of ti/ki. With the field parallel to the layers, it is the sum of ki·ti divided by the total thickness. Both formulas are taken as given. For a stack of layers 1 and 2 alone, ks2 is the perpendicular value and kp2 the parallel value.
-/

open Real

namespace EffectivePermittivityOfLayeredDielectricsAcross

/-- For three layers, the ratio of the parallel to the perpendicular effective permittivity is one plus a sum over the pairs of layers. Each pair contributes the product of its thicknesses times its squared permittivity difference, divided by the product of its permittivities and by the squared total thickness. -/
theorem parallel_to_perpendicular_permittivity_ratio_three_layers (t1 t2 t3 k1 k2 k3 : ℝ) (ht1 : 0 < t1) (ht2 : 0 < t2) (ht3 : 0 < t3) (hk1 : 0 < k1)
    (hk2 : 0 < k2) (hk3 : 0 < k3) :
    (k1 * t1 + k2 * t2 + k3 * t3) * (t1 / k1 + t2 / k2 + t3 / k3) / (t1 + t2 + t3) ^ 2 = 1 + (t1 * t2 * (k1 - k2) ^ 2 / (k1 * k2) + t1 * t3 * (k1 - k3) ^ 2 / (k1 * k3) + t2 * t3 * (k2 - k3) ^ 2 / (k2 * k3)) / (t1 + t2 + t3) ^ 2 := by
  field_simp
  ring

/-- For two layers with the field perpendicular to them, the effective permittivity minus that of layer 1 equals k1·t2·(k2 − k1)/(k2·t1 + k1·t2). -/
theorem perpendicular_permittivity_minus_first_layer_permittivity (t1 t2 k1 k2 ks2 : ℝ) (ht1 : 0 < t1) (ht2 : 0 < t2) (hk1 : 0 < k1) (hk2 : 0 < k2)
    (eks2 : ks2 = (t1 + t2) / (t1 / k1 + t2 / k2)) :
    ks2 - k1 = k1 * t2 * (k2 - k1) / (k2 * t1 + k1 * t2) := by
  subst eks2
  field_simp
  ring

/-- For two layers with the field parallel to them, the effective permittivity minus that of layer 1 equals the permittivity difference k2 − k1 times layer 2's fraction of the total thickness. -/
theorem parallel_permittivity_minus_first_layer_permittivity (t1 t2 k1 k2 kp2 : ℝ) (ht1 : 0 < t1) (ht2 : 0 < t2) (hk1 : 0 < k1) (hk2 : 0 < k2)
    (ekp2 : kp2 = (k1 * t1 + k2 * t2) / (t1 + t2)) :
    kp2 - k1 = t2 * (k2 - k1) / (t1 + t2) := by
  subst ekp2
  field_simp
  ring

end EffectivePermittivityOfLayeredDielectricsAcross
